import Mathlib

/-!
# Anti-Bragg amplitude and layer coverages in crystal growth

An initially flat crystal surface grows in identical layers, in columns without voids and at most three new layers high. c1, c2 and c3 are the fractions of columns that reach at least layer 1, 2 and 3. X-rays are reflected specularly at the anti-Bragg point, where each added layer reverses the sign of a column's amplitude. Amplitudes are relative to that of the flat surface.

In a growth model with an early second layer, material arrives uniformly and is all incorporated; th is the deposited amount in complete layers. Material arriving over bare initial surface joins layer 1. Of that arriving over layer 1, including parts covered by layer 2, a fraction p joins layer 2 and the rest descends to layer 1, with 0 < p < 1/2. Until layer 1 is complete, its coverage is c1f = (1 − exp(−p·th))/p, and that of layer 2 is th − c1f.
-/

open Real

namespace AntiBraggAmplitudeAndLayerCoverages

/-- For at most three new layers, the sum of the fractions of columns with each exact height, taken with alternating signs, equals 1 − 2(c1 − c2 + c3). This is the relative specular amplitude at the anti-Bragg point. -/
theorem anti_bragg_amplitude_from_coverages (c1 c2 c3 : ℝ) (hc1 : 0 < c1) (hc2 : 0 < c2) (hc3 : 0 < c3) :
    1 - c1 - (c1 - c2) + (c2 - c3) - c3 = 1 - 2 * (c1 - c2 + c3) := by
  ring

/-- The derivative of the layer 1 coverage with respect to the deposited amount th is 1 − p·c1f. -/
theorem first_layer_coverage_rate (th p c1f : ℝ) (hth : 0 < th) (hp : 0 < p) (ec1f : c1f = (1 - exp ((-p) * th)) / p) :
    deriv (fun th ↦ (1 - exp ((-p) * th)) / p) th = 1 - p * c1f := by
  subst ec1f
  have hder : HasDerivAt (fun th ↦ (1 - exp ((-p) * th)) / p) _ th :=
    (((hasDerivAt_id' _).const_mul (-p)).exp.const_sub 1).div_const p
  rw [hder.deriv]
  field_simp
  ring

/-- The derivative of the layer 2 coverage with respect to the deposited amount th is p·c1f. -/
theorem second_layer_coverage_rate (th p c1f : ℝ) (hth : 0 < th) (hp : 0 < p) (ec1f : c1f = (1 - exp ((-p) * th)) / p) :
    deriv (fun th ↦ th - (1 - exp ((-p) * th)) / p) th = p * c1f := by
  subst ec1f
  have hder : HasDerivAt (fun th ↦ th - (1 - exp ((-p) * th)) / p) _ th :=
    (hasDerivAt_id' _).fun_sub ((((hasDerivAt_id' _).const_mul (-p)).exp.const_sub 1).div_const p)
  rw [hder.deriv]
  field_simp

end AntiBraggAmplitudeAndLayerCoverages
